import Mathlib

/-!
# Reflection at an interface in a layered mirror

Light falls at normal incidence on a stack of uniform, isotropic, nonmagnetic and lossless layers with flat interfaces. At one interface, a is the refractive index of the medium in front and b that of the medium behind. The ratio of backward to forward electric-field amplitude just behind the interface is g, here real and positive. The admittance Y, the ratio of magnetic to electric field times the vacuum impedance, is b(1 − g)/(1 + g) there and is continuous across the interface. The amplitude ratio just in front is (a − Y)/(a + Y).

For amplitude ratios of any phase, u is the magnitude of the ratio just behind the interface, and p is the magnitude of the interface's own reflection coefficient (a − b)/(a + b). The magnitude of the ratio just in front is then at most (p + u)/(1 + pu).
-/

open Real

namespace ReflectionAtAnInterfaceInA

/-- The amplitude ratio in front of the interface, calculated from the admittance, equals (r + g)/(1 + rg), where r = (a − b)/(a + b) is the interface's own reflection coefficient. -/
theorem amplitude_ratio_in_front_of_interface (g a b : ℝ) (hg : 0 < g) (ha : 0 < a) (hb : 0 < b) (hne : a + b * (1 - g) / (1 + g) ≠ 0)
    (hne1 : 1 + g * (a - b) / (a + b) ≠ 0) :
    (a - b * (1 - g) / (1 + g)) / (a + b * (1 - g) / (1 + g)) = ((a - b) / (a + b) + g) / (1 + g * (a - b) / (a + b)) := by
  field_simp
  ring

/-- The derivative of the bound (p + u)/(1 + pu) with respect to u, the magnitude of the amplitude ratio behind the interface, is (1 − p²)/(1 + pu)². -/
theorem deriv_amplitude_ratio_bound (u p : ℝ) (hu : 0 < u) (hp : 0 < p) :
    deriv (fun u ↦ (p + u) / (1 + p * u)) u = (1 - p ^ 2) / (1 + p * u) ^ 2 := by
  have hder : HasDerivAt (fun u ↦ (p + u) / (1 + p * u)) _ u :=
    ((hasDerivAt_id' _).const_add p).fun_div (((hasDerivAt_id' _).const_mul p).const_add 1) (by positivity)
  rw [hder.deriv]
  ring

end ReflectionAtAnInterfaceInA
